import Mathlib

/-!
# The double-well potential of the quartic–quadratic ring-puckering oscillator

A ring molecule bends out of its plane along one coordinate x, with x = 0 for the planar ring. Its potential energy is taken to be V(x) = a·x⁴ + b·x² + V₀ with a > 0, where the constant V₀ puts the minimum of V at zero energy. The theorems concern the case b < 0, in which V is a double well with minima at ±x₀, where x₀² = |b|/(2a). The barrier to planarity is B = b²/(4a), and V₀ = B.

In the theorems, x is the puckering coordinate, ap is the quartic coefficient a, and bp = −b = |b| is the negative of the quadratic coefficient; both ap and bp are positive. Thus x₀ = √(bp/(2·ap)) and B = bp²/(4·ap).
-/

open Real

namespace TheDoubleWellPotentialOfThe

/-- The derivative with respect to x of the puckering potential without its constant term, ap·x⁴ − bp·x², vanishes at x₀ = √(bp/(2·ap)). -/
theorem puckering_potential_stationary_at_x0 (ap bp : ℝ) (hap : 0 < ap) (hbp : 0 < bp) :
    deriv (fun x ↦ ap * x ^ 4 - bp * x ^ 2) (√(bp / (2 * ap))) = 0 := by
  have hder : HasDerivAt (fun x ↦ ap * x ^ 4 - bp * x ^ 2) _ (√(bp / (2 * ap))) :=
    (((hasDerivAt_id' _).fun_pow 4).const_mul ap).fun_sub (((hasDerivAt_id' _).fun_pow 2).const_mul bp)
  rw [hder.deriv]
  grind

/-- For x > 0, the puckering potential ap·x⁴ − bp·x² + B equals B·(1 − x²/x₀²)², where B = bp²/(4·ap) and x₀² = bp/(2·ap). -/
theorem puckering_potential_eq_barrier_form (x ap bp : ℝ) (hx : 0 < x) (hap : 0 < ap) (hbp : 0 < bp) :
    ap * x ^ 4 - bp * x ^ 2 + bp ^ 2 / (4 * ap) = bp ^ 2 / (4 * ap) * (1 - x ^ 2 / (bp / (2 * ap))) ^ 2 := by
  field_simp
  ring

end TheDoubleWellPotentialOfThe
